import Mathlib

/-!
# Time-integrated lithium concentration in a slab with surface exchange

A slab of thickness 2l starts with a uniform lithium concentration C₀ and loses lithium through both faces. The diffusivity D is constant, no lithium is trapped or generated, and the surroundings keep the equilibrium concentration in the slab at zero. C is the concentration at time t and at the distance x from the midplane. The outward flux at each face is k times the value of C just inside it, where k is a constant exchange velocity.

The integral of C/C₀ over all times t ≥ 0 is the profile W(x) = l/k + (l² − x²)/(2D). In scaled form, (D/l²)·W = 1/B + (1 − y²)/2, where y = x/l and B = kl/D is the Biot number. P is the second Legendre polynomial at y, (3y² − 1)/2.
-/

open Real

namespace TimeIntegratedLithiumConcentrationInA

/-- At the face x = l, the profile l/k + (l² − x²)/(2D) satisfies the surface exchange condition: −D times its derivative with respect to x equals k times its value. -/
theorem integrated_profile_satisfies_surface_exchange_condition (l k D : ℝ) (hl : 0 < l) (hk : 0 < k) (hD : 0 < D) :
    (-D) * deriv (fun x ↦ l / k + (l ^ 2 - x ^ 2) / (2 * D)) l = k * (l / k + (l ^ 2 - l ^ 2) / (2 * D)) := by
  have hder : HasDerivAt (fun x ↦ l / k + (l ^ 2 - x ^ 2) / (2 * D)) _ l :=
    ((((hasDerivAt_id' _).fun_pow 2).const_sub (l ^ 2)).div_const (2 * D)).const_add (l / k)
  rw [hder.deriv]
  field_simp
  ring

/-- The scaled profile 1/B + (1 − y²)/2 equals the constant 1/B + 1/3 minus one third of the second Legendre polynomial at y. -/
theorem scaled_profile_eq_constant_sub_third_legendre (y B P : ℝ) (hy : 0 < y) (hB : 0 < B) (eP : P = (3 * y ^ 2 - 1) / 2) :
    1 / B + (1 - y ^ 2) / 2 = 1 / B + 1 / 3 - P / 3 := by
  subst eP
  ring

end TimeIntegratedLithiumConcentrationInA
